import Mathlib

/-!
# Loomis–Whitney bounds on data traffic in matrix multiplication

Matrices are multiplied classically, by multiply-adds. Traffic counts words entering or leaving a processor's memory; a message holds at most one memory's worth. Lower bounds come from cutting the run into segments and applying the Loomis–Whitney inequality. Caches start empty; partial sums are updated in place, never merged, and eventually stored.

In the lower bounds, m is the memory size in words, f the number of multiply-adds, n the order of the square matrices, s the number of processors, and t the maximum number of arrivals (loads or creations of partial sums) per segment. For the Hermitian overlap matrix Ψ†Ψ of band coefficients Ψ, f counts only multiply-adds below the diagonal.

In the two tiling theorems, instead, the product is m×n, kk is the number of values of the summed index, s the tile edge (dividing m and n), and u the cache size in words.
-/

open Real

namespace LoomisWhitneyBoundsOnDataTraffic

/-- The word bound n³/(2√2·s·√m) − m for n×n matrices on s processors, divided by the largest message size m, equals the message bound n³/(2√2·s·m^(3/2)) − 1. -/
theorem word_bound_div_memory_eq_message_bound (m n s : ℝ) (hm : 0 < m) (hn : 0 < n) (hs : 0 < s) :
    (n ^ 3 / (2 * √2 * s * √m) - m) / m = n ^ 3 / (2 * √2 * s * (√m) ^ 3) - 1 := by
  grind

/-- In the cache bound for separate arrays, the coefficient t·(3/(m + t))^(3/2) of the number of multiply-adds has zero derivative with respect to the segment length t at t = 2m. -/
theorem cache_bound_coefficient_stationary_at_twice_cache_size (m : ℝ) (hm : 0 < m) :
    deriv (fun t ↦ t * (√(3 / (m + t))) ^ 3) (2 * m) = 0 := by
  have hder : HasDerivAt (fun t ↦ t * (√(3 / (m + t))) ^ 3) _ (2 * m) :=
    (hasDerivAt_id' _).fun_mul ((((hasDerivAt_const _ 3).fun_div ((hasDerivAt_id' _).const_add m) (by positivity)).sqrt (by positivity)).fun_pow 3)
  rw [hder.deriv]
  grind

/-- With mn/s² tiles, each taking 2·s·kk loads and s² stores, the total traffic is 2·m·n·kk/s + mn words. -/
theorem tiled_traffic_eq_loads_plus_stores (m n s kk : ℝ) (hm : 0 < m) (hn : 0 < n) (hs : 0 < s) (hkk : 0 < kk) :
    m * n / s ^ 2 * (2 * s * kk + s ^ 2) = 2 * m * n * kk / s + m * n := by
  field_simp

/-- The tiled traffic 2·m·n·kk/s + mn, divided by the leading term 2·m·n·kk/√u of the cache bound for separate arrays, equals √u/s + √u/(2·kk). -/
theorem ratio_of_tiled_traffic_to_leading_cache_bound (m n s kk u : ℝ) (hm : 0 < m) (hn : 0 < n) (hs : 0 < s) (hkk : 0 < kk) (hu : 0 < u) :
    (2 * m * n * kk / s + m * n) / (2 * m * n * kk / √u) = √u / s + √u / (2 * kk) := by
  field_simp

/-- For the overlap matrix, the traffic W = √2·f/√m − 2m satisfies (W/(2m) + 1)·√2·m^(3/2) = f. At this W, the bound on the number of segments times the bound on multiply-adds per segment is exactly f. -/
theorem overlap_bound_solves_segment_equation (f m : ℝ) (hf : 0 < f) (hm : 0 < m) :
    ((√2 * f / √m - 2 * m) / (2 * m) + 1) * √2 * (√m) ^ 3 = f := by
  grind

/-- At equal f and m, the leading term √2·f/√m of the overlap bound is four times the leading term f/(2√2·√m) of the general bound for matrix products. -/
theorem overlap_leading_term_is_four_times_general (f m : ℝ) (hf : 0 < f) (hm : 0 < m) :
    √2 * f / √m / (f / (2 * √2 * √m)) = 4 := by
  field_simp
  rw [Real.sq_sqrt (by positivity)]
  ring

end LoomisWhitneyBoundsOnDataTraffic
